import Mathlib

/-!
# Feedback resistance of a hardened SRAM cell: gate voltage and sensitivity of the required resistance

A static memory cell has two cross-coupled inverters, modelled as ideal switches with supply voltage vd and threshold vm (0 < vm < vd). Each node charges the opposite gate, of constant capacitance cg, through a resistor R. The gate voltage V obeys tau·dV/dt = V_A − V, where tau = R·cg and V_A is the node voltage. A particle strike at time t = 0 holds the high node at ground for a recovery time tp, independent of R. The opposite inverter does not switch if R exceeds the required resistance R_c = tp/(cg·L), where L = ln(vd/vm). The ratio vm/vd is q. In one variant the node is held at −d, so the logarithm becomes ln((vd+d)/(vm+d)). In another, the node returns after tp from ground to vd along a linear ramp of duration s, and u is the time since the ramp began.
-/

open Real

namespace FeedbackResistanceOfAHardenedSram

/-- The gate voltage V = vd·exp(−t/tau) satisfies tau·dV/dt = −V, the gate equation with the node at ground. -/
theorem exponential_decay_solves_gate_equation_for_grounded_node (t tau vd : ℝ) (ht : 0 < t) (htau : 0 < tau) (hvd : 0 < vd) :
    tau * deriv (fun t ↦ vd * exp ((-t) / tau)) t = (-vd) * exp ((-t) / tau) := by
  have hder : HasDerivAt (fun t ↦ vd * exp ((-t) / tau)) _ t :=
    ((hasDerivAt_id' _).fun_neg.div_const tau).exp.const_mul vd
  rw [hder.deriv]
  field_simp

/-- The logarithmic sensitivity of the required resistance to the gate capacitance, cg·∂(ln R_c)/∂cg, is −1. -/
theorem log_sensitivity_of_required_resistance_to_capacitance (tp cg vd vm : ℝ) (htp : 0 < tp) (hcg : 0 < cg) (hvd : 0 < vd) (hvm : 0 < vm)
    (hne : cg * log (vd / vm) ≠ 0) :
    cg * deriv (fun cg ↦ log (tp / (cg * log (vd / vm)))) cg = -1 := by
  have hder : HasDerivAt (fun cg ↦ log (tp / (cg * log (vd / vm)))) _ cg :=
    ((hasDerivAt_const _ tp).fun_div ((hasDerivAt_id' _).mul_const (log (vd / vm))) hne).log (by positivity)
  rw [hder.deriv]
  grind

/-- At fixed supply, the logarithmic sensitivity of the required resistance to the threshold, vm·∂(ln R_c)/∂vm, is 1/ln(vd/vm). -/
theorem log_sensitivity_of_required_resistance_to_threshold (tp cg vd vm : ℝ) (htp : 0 < tp) (hcg : 0 < cg) (hvd : 0 < vd) (hvm : 0 < vm)
    (hne : cg * log (vd / vm) ≠ 0) (hne1 : log (vd / vm) ≠ 0) :
    vm * deriv (fun vm ↦ log (tp / (cg * log (vd / vm)))) vm = 1 / log (vd / vm) := by
  have hder : HasDerivAt (fun vm ↦ log (tp / (cg * log (vd / vm)))) _ vm :=
    ((hasDerivAt_const _ tp).fun_div ((((hasDerivAt_const _ vd).fun_div (hasDerivAt_id' _) (by positivity)).log (by positivity)).const_mul cg) hne).log (by positivity)
  rw [hder.deriv]
  field_simp
  ring

/-- At fixed threshold, the logarithmic sensitivity of the required resistance to the supply, vd·∂(ln R_c)/∂vd, is −1/ln(vd/vm). -/
theorem log_sensitivity_of_required_resistance_to_supply (tp cg vd vm : ℝ) (htp : 0 < tp) (hcg : 0 < cg) (hvd : 0 < vd) (hvm : 0 < vm)
    (hne : cg * log (vd / vm) ≠ 0) (hne1 : log (vd / vm) ≠ 0) :
    vd * deriv (fun vd ↦ log (tp / (cg * log (vd / vm)))) vd = (-1) / log (vd / vm) := by
  have hder : HasDerivAt (fun vd ↦ log (tp / (cg * log (vd / vm)))) _ vd :=
    ((hasDerivAt_const _ tp).fun_div ((((hasDerivAt_id' _).div_const vm).log (by positivity)).const_mul cg) hne).log (by positivity)
  rw [hder.deriv]
  field_simp
  ring

/-- For a node held at −d, the required resistance is tp/(cg·ln((vd+d)/(vm+d))). The derivative of its logarithm with respect to d, at d = 0, is (1/vm − 1/vd)/ln(vd/vm). -/
theorem derivative_of_log_required_resistance_at_zero_undershoot (tp cg vd vm : ℝ) (htp : 0 < tp) (hcg : 0 < cg) (hvd : 0 < vd) (hvm : 0 < vm)
    (hne : cg * log ((vd + 0) / (vm + 0)) ≠ 0) (hne1 : vm + 0 ≠ 0) (hne2 : log (vd / vm) ≠ 0) :
    deriv (fun d ↦ log (tp / (cg * log ((vd + d) / (vm + d))))) 0 = (1 / vm - 1 / vd) / log (vd / vm) := by
  have hder : HasDerivAt (fun d ↦ log (tp / (cg * log ((vd + d) / (vm + d))))) _ 0 :=
    ((hasDerivAt_const _ tp).fun_div (((((hasDerivAt_id' _).const_add vd).fun_div ((hasDerivAt_id' _).const_add vm) (by positivity)).log (by positivity)).const_mul cg) (by positivity)).log (by positivity)
  rw [hder.deriv]
  grind

/-- The required resistance in units of tp/cg is 1/ln(1/q). Its derivative with respect to the threshold-to-supply ratio q equals its own value divided by q·ln(1/q). -/
theorem derivative_of_required_resistance_in_threshold_ratio (q : ℝ) (hq : 0 < q) (hne : log (1 / q) ≠ 0) (hne1 : q * log (1 / q) ≠ 0) :
    deriv (fun q ↦ 1 / log (1 / q)) q = 1 / log (1 / q) / (q * log (1 / q)) := by
  have hder : HasDerivAt (fun q ↦ 1 / log (1 / q)) _ q :=
    (hasDerivAt_const _ 1).fun_div (((hasDerivAt_const _ 1).fun_div (hasDerivAt_id' _) (by positivity)).log (by positivity)) hne
  rw [hder.deriv]
  field_simp
  ring

/-- The gate voltage in units of vd, v(u) = (u − tau)/s + (exp(−tp/tau) + tau/s)·exp(−u/tau), satisfies tau·dv/du + v = u/s, the gate equation during the linear ramp of the node. -/
theorem ramp_response_solves_gate_equation (u tau tp s : ℝ) (hu : 0 < u) (htau : 0 < tau) (htp : 0 < tp) (hs : 0 < s) :
    tau * deriv (fun u ↦ (u - tau) / s + (exp ((-tp) / tau) + tau / s) * exp ((-u) / tau)) u + (u - tau) / s + (exp ((-tp) / tau) + tau / s) * exp ((-u) / tau) = u / s := by
  have hder : HasDerivAt (fun u ↦ (u - tau) / s + (exp ((-tp) / tau) + tau / s) * exp ((-u) / tau)) _ u :=
    (((hasDerivAt_id' _).sub_const tau).div_const s).fun_add (((hasDerivAt_id' _).fun_neg.div_const tau).exp.const_mul (exp ((-tp) / tau) + tau / s))
  rw [hder.deriv]
  field_simp
  ring

/-- During the ramp, the derivative with respect to u of the gate voltage in units of vd is (1 − (1 + (s/tau)·exp(−tp/tau))·exp(−u/tau))/s. -/
theorem slope_of_gate_voltage_during_ramp (u tau tp s : ℝ) (hu : 0 < u) (htau : 0 < tau) (htp : 0 < tp) (hs : 0 < s) :
    deriv (fun u ↦ (u - tau) / s + (exp ((-tp) / tau) + tau / s) * exp ((-u) / tau)) u = (1 - (1 + s / tau * exp ((-tp) / tau)) * exp ((-u) / tau)) / s := by
  have hder : HasDerivAt (fun u ↦ (u - tau) / s + (exp ((-tp) / tau) + tau / s) * exp ((-u) / tau)) _ u :=
    (((hasDerivAt_id' _).sub_const tau).div_const s).fun_add (((hasDerivAt_id' _).fun_neg.div_const tau).exp.const_mul (exp ((-tp) / tau) + tau / s))
  rw [hder.deriv]
  field_simp
  ring

end FeedbackResistanceOfAHardenedSram
